import Mathlib

/-!
# Spectral flow and the chiral anomaly

Noninteracting massless fermions of charge qs move without scattering on a ring of circumference Lg; hb is ħ, h = 2π·hb, and tt is time. A constant electric field Es along the ring comes from the vector potential A = −Es·tt, giving the dimensionless flux θ = −qs·A·Lg/h. The level with half-integer label rr has kinetic momentum hb·(2π/Lg)·(rr + θ). Starting from the filled Dirac sea, right and left movers number θ and −θ, counted gauge-invariantly relative to half filling.

For two uncoupled Weyl nodes of opposite chirality in a constant magnetic field Bs parallel to Es, each lowest Landau level supplies qs·Bs/h such channels per unit cross-sectional area. The chiral density, the difference between the nodes' particle numbers per volume, is then 2·(qs·Bs/h)·θ/Lg. The theorems take these expressions as given and all variables as positive reals.
-/

open Real

namespace SpectralFlowAndTheChiralAnomaly

/-- In a constant electric field, the kinetic momentum of the level rr has time derivative qs·Es, the electric force on the charge. -/
theorem kinetic_momentum_rate_eq_electric_force (Lg hb Es tt qs rr : ℝ) (hLg : 0 < Lg) (hhb : 0 < hb) (hEs : 0 < Es) (htt : 0 < tt)
    (hqs : 0 < qs) (hrr : 0 < rr) :
    deriv (fun tt ↦ hb * (2 * π / Lg) * (rr - qs * ((-Es) * tt) * Lg / (2 * π * hb))) tt = qs * Es := by
  have hder : HasDerivAt (fun tt ↦ hb * (2 * π / Lg) * (rr - qs * ((-Es) * tt) * Lg / (2 * π * hb))) _ tt :=
    ((((((hasDerivAt_id' _).const_mul (-Es)).const_mul qs).mul_const Lg).div_const (2 * π * hb)).const_sub rr).const_mul (hb * (2 * π / Lg))
  rw [hder.deriv]
  field_simp

/-- The chiral density 2·(qs·Bs/h)·θ/Lg, with θ = qs·Es·Lg·tt/h, has time derivative qs²·Es·Bs/(2π²·hb²). -/
theorem chiral_density_rate_in_parallel_fields (Lg hb Es tt qs Bs : ℝ) (hLg : 0 < Lg) (hhb : 0 < hb) (hEs : 0 < Es) (htt : 0 < tt)
    (hqs : 0 < qs) (hBs : 0 < Bs) :
    deriv (fun tt ↦ 2 * (qs * Bs / (2 * π * hb)) * (qs * Es * Lg * tt / (2 * π * hb)) / Lg) tt = qs ^ 2 * Es * Bs / (2 * π ^ 2 * hb ^ 2) := by
  have hder : HasDerivAt (fun tt ↦ 2 * (qs * Bs / (2 * π * hb)) * (qs * Es * Lg * tt / (2 * π * hb)) / Lg) _ tt :=
    ((((hasDerivAt_id' _).const_mul (qs * Es * Lg)).div_const (2 * π * hb)).const_mul (2 * (qs * Bs / (2 * π * hb)))).div_const Lg
  rw [hder.deriv]
  field_simp

end SpectralFlowAndTheChiralAnomaly
